import Mathlib

/-!
# Shrinkage feeding and throat drainage in a freezing solder joint

A freezing front advances at speed vv through a dendrite network in a solder joint and draws liquid from a reservoir to make up for shrinkage. The solid and liquid densities are rs and rl, and bb = rs/rl − 1 is the shrinkage. The network is modelled as square cells of side ll, each with one straight round channel of radius a. At the front, the channel meets a round surface throat of radius t, into which a meniscus can retreat by a distance z. The liquid has viscosity eta and surface tension sig. The critical feeding length is the distance from reservoir to front beyond which the throat drains. The solid is at rest, the flow is slow and incompressible, and gravity is left out. The reservoir liquid is at gas pressure, and the throat has zero contact angle and no viscous resistance.
-/

open Real

namespace ShrinkageFeedingAndThroatDrainageIn

/-- If the liquid flows towards the front at the shrinkage rs/rl − 1 times the front speed, the mass of liquid reaching the moving front equals the mass of solid formed there. -/
theorem shrinkage_flow_satisfies_mass_balance (vv rs rl : ℝ) (hvv : 0 < vv) (hrs : 0 < rs) (hrl : 0 < rl) :
    rl * (vv * (rs / rl - 1) + vv) = rs * vv := by
  field_simp
  ring

/-- As the meniscus moves into the throat, the energy cost of exposing the wall per volume of liquid displaced is 2·sig/t, the capillary pressure. -/
theorem wall_energy_per_drained_volume_eq_capillary_pressure (sig t z : ℝ) (hsig : 0 < sig) (ht : 0 < t) (hz : 0 < z)
    (hne : deriv (fun z ↦ π * t ^ 2 * z) z ≠ 0) :
    deriv (fun z ↦ 2 * π * t * sig * z) z / deriv (fun z ↦ π * t ^ 2 * z) z = 2 * sig / t := by
  have hder1 : HasDerivAt (fun z ↦ 2 * π * t * sig * z) _ z :=
    (hasDerivAt_id' _).const_mul (2 * π * t * sig)
  have hder2 : HasDerivAt (fun z ↦ π * t ^ 2 * z) _ z :=
    (hasDerivAt_id' _).const_mul (π * t ^ 2)
  rw [hder1.deriv, hder2.deriv]
  field_simp

/-- With the cell's permeability π·a⁴/(8·ll²) and liquid fraction π·a²/ll², the critical feeding length 2 · surface tension · permeability / (throat radius · viscosity · liquid fraction · shrinkage · front speed) becomes sig·a²/(4·t·eta·bb·vv). -/
theorem critical_feeding_length_for_round_channel (a eta sig t bb vv ll : ℝ) (ha : 0 < a) (heta : 0 < eta) (hsig : 0 < sig) (ht : 0 < t)
    (hbb : 0 < bb) (hvv : 0 < vv) (hll : 0 < ll) :
    2 * sig * (π * a ^ 4 / (8 * ll ^ 2)) / (t * eta * (π * a ^ 2 / ll ^ 2) * bb * vv) = sig * a ^ 2 / (4 * t * eta * bb * vv) := by
  field_simp
  ring

end ShrinkageFeedingAndThroatDrainageIn
